import Mathlib

/-!
# Misfit energy and strain compensation in germanium doped with phosphorus and tin

A germanium layer contains substitutional phosphorus and tin. Its energy is harmonic in the strains along the cube axes, with elastic constants c11 and c12. G > 0 is the sum over both dopants of dipole strength times concentration. wfree and wheld are the energies per reference volume, without the strain-independent part: wfree for the free crystal, with strain G/(c11 + 2·c12) along all three axes, and wheld for the layer held on a flat undoped substrate, with in-plane strains 0 and normal strain G/c11.

For the misfit with a cross term, u is minus the phosphorus coefficient of the lattice parameter, v the tin coefficient, and k minus the coefficient of the product of the two concentrations; all three are positive. m is the tin concentration and cr minus the phosphorus concentration. The misfit is then u·cr + v·m + k·cr·m.
-/

open Real

namespace MisfitEnergyAndStrainCompensationIn

/-- The energy density of the held layer exceeds that of the free crystal by (c11 − c12)·G²/(c11·(c11 + 2·c12)). -/
theorem held_minus_free_energy_density (c11 c12 G wfree wheld : ℝ) (hc11 : 0 < c11) (hc12 : 0 < c12) (hG : 0 < G)
    (ewfree : wfree = c11 * ((G / (c11 + 2 * c12)) ^ 2 + (G / (c11 + 2 * c12)) ^ 2 + (G / (c11 + 2 * c12)) ^ 2) / 2 + c12 * (G / (c11 + 2 * c12) * (G / (c11 + 2 * c12)) + G / (c11 + 2 * c12) * (G / (c11 + 2 * c12)) + G / (c11 + 2 * c12) * (G / (c11 + 2 * c12))) - G * (G / (c11 + 2 * c12) + G / (c11 + 2 * c12) + G / (c11 + 2 * c12)))
    (ewheld : wheld = c11 * (0 ^ 2 + 0 ^ 2 + (G / c11) ^ 2) / 2 + c12 * (0 * 0 + 0 * (G / c11) + G / c11 * 0) - G * (0 + 0 + G / c11)) :
    wheld - wfree = (c11 - c12) * G ^ 2 / (c11 * (c11 + 2 * c12)) := by
  subst ewheld ewfree
  field_simp
  ring

/-- If the phosphorus concentration −cr equals v·m/(u + k·m), the misfit with the cross term is zero. -/
theorem misfit_with_cross_term_eq_zero (u v k m cr : ℝ) (hu : 0 < u) (hv : 0 < v) (hk : 0 < k) (hm : 0 < m)
    (ecr : cr = (-v) * m / (u + k * m)) :
    u * cr + v * m + k * cr * m = 0 := by
  subst ecr
  field_simp
  ring

end MisfitEnergyAndStrainCompensationIn
